import Mathlib

/-!
# TR-BDF2: stage weights, defects and the local error constant

TR-BDF2 advances du/dt = f by a step of length hs: a trapezoidal stage over the fraction g of the step (0 < g < 1), then a backward-difference stage U1 = ag·Ug − bg·U0 + cg·hs·f₁. U0, Ug, U1 are the values at the start, intermediate point and end; f₀, f_g, f₁ are the corresponding values of f. In the interpolating parabola, s is time divided by hs. In the solution's cubic Taylor polynomial, s is time, and y0, y1, y2, y3 are the solution and its first three time derivatives at the start. A stage's defect is its right side evaluated on the solution, minus the solution at the stage's end. Cg is the coefficient of hs³·y3 in the local error (computed value minus solution). For the test equation f = λu, z = λ·hs.
-/

open Real

namespace TrBdfStageWeightsDefectsAnd

/-- The parabola of the backward-difference stage takes the value U0 at the start of the step, s = 0. -/
theorem parabola_value_at_start (g U0 Ug U1 : ℝ) (hg : 0 < g) (hne : g * (1 - g) ≠ 0) (hne1 : 1 - g ≠ 0) :
    U0 * (0 - g) * (0 - 1) / g - Ug * 0 * (0 - 1) / (g * (1 - g)) + U1 * 0 * (0 - g) / (1 - g) = U0 := by
  field_simp
  ring

/-- The parabola takes the value Ug at the intermediate point, s = g. -/
theorem parabola_value_at_intermediate_point (g U0 Ug U1 : ℝ) (hg : 0 < g) (hne : g * (1 - g) ≠ 0) (hne1 : 1 - g ≠ 0) :
    U0 * (g - g) * (g - 1) / g - Ug * g * (g - 1) / (g * (1 - g)) + U1 * g * (g - g) / (1 - g) = Ug := by
  field_simp
  ring

/-- The parabola takes the value U1 at the end of the step, s = 1. -/
theorem parabola_value_at_end (g U0 Ug U1 : ℝ) (hg : 0 < g) (hne : g * (1 - g) ≠ 0) (hne1 : 1 - g ≠ 0) :
    U0 * (1 - g) * (1 - 1) / g - Ug * 1 * (1 - 1) / (g * (1 - g)) + U1 * 1 * (1 - g) / (1 - g) = U1 := by
  field_simp
  ring

/-- With ag = 1/(g(2−g)), bg = (1−g)²/(g(2−g)) and cg = (1−g)/(2−g), the parabola's derivative with respect to s at s = 1, multiplied by cg, equals U1 − ag·Ug + bg·U0. -/
theorem parabola_end_slope_gives_bdf2_weights (g U0 Ug U1 ag bg cg : ℝ) (hg : 0 < g) (hne : g * (2 - g) ≠ 0) (hne1 : 2 - g ≠ 0)
    (hne2 : g * (1 - g) ≠ 0) (hne3 : 1 - g ≠ 0) (eag : ag = 1 / (g * (2 - g)))
    (ebg : bg = (1 - g) ^ 2 / (g * (2 - g))) (ecg : cg = (1 - g) / (2 - g)) :
    cg * deriv (fun s ↦ U0 * (s - g) * (s - 1) / g - Ug * s * (s - 1) / (g * (1 - g)) + U1 * s * (s - g) / (1 - g)) 1 = U1 - ag * Ug + bg * U0 := by
  subst ecg ebg eag
  have hder : HasDerivAt (fun s ↦ U0 * (s - g) * (s - 1) / g - Ug * s * (s - 1) / (g * (1 - g)) + U1 * s * (s - g) / (1 - g)) _ 1 :=
    ((((((hasDerivAt_id' _).sub_const g).const_mul U0).fun_mul ((hasDerivAt_id' _).sub_const 1)).div_const g).fun_sub ((((hasDerivAt_id' _).const_mul Ug).fun_mul ((hasDerivAt_id' _).sub_const 1)).div_const (g * (1 - g)))).fun_add ((((hasDerivAt_id' _).const_mul U1).fun_mul ((hasDerivAt_id' _).sub_const g)).div_const (1 - g))
  rw [hder.deriv]
  field_simp
  ring

/-- On the cubic Taylor polynomial, the defect of the trapezoidal stage over the interval g·hs is g³·hs³·y3/12. -/
theorem trapezoidal_defect_on_cubic (g hs y0 y1 y2 y3 : ℝ) (hg : 0 < g) (hhs : 0 < hs) :
    y0 + g * hs / 2 * (y1 + deriv (fun s ↦ y0 + y1 * s + y2 * s ^ 2 / 2 + y3 * s ^ 3 / 6) (g * hs)) - (y0 + y1 * (g * hs) + y2 * (g * hs) ^ 2 / 2 + y3 * (g * hs) ^ 3 / 6) = g ^ 3 * hs ^ 3 * y3 / 12 := by
  have hder : HasDerivAt (fun s ↦ y0 + y1 * s + y2 * s ^ 2 / 2 + y3 * s ^ 3 / 6) _ (g * hs) :=
    ((((hasDerivAt_id' _).const_mul y1).const_add y0).fun_add ((((hasDerivAt_id' _).fun_pow 2).const_mul y2).div_const 2)).fun_add ((((hasDerivAt_id' _).fun_pow 3).const_mul y3).div_const 6)
  rw [hder.deriv]
  ring

/-- On the cubic Taylor polynomial, the defect of the backward-difference stage is (1−g)²·hs³·y3/(6(2−g)). -/
theorem bdf2_defect_on_cubic (g hs y0 y1 y2 y3 ag bg cg : ℝ) (hg : 0 < g) (hhs : 0 < hs) (hne : g * (2 - g) ≠ 0)
    (hne1 : 2 - g ≠ 0) (hne2 : 6 * (2 - g) ≠ 0) (eag : ag = 1 / (g * (2 - g)))
    (ebg : bg = (1 - g) ^ 2 / (g * (2 - g))) (ecg : cg = (1 - g) / (2 - g)) :
    ag * (y0 + y1 * (g * hs) + y2 * (g * hs) ^ 2 / 2 + y3 * (g * hs) ^ 3 / 6) - bg * y0 + cg * hs * deriv (fun s ↦ y0 + y1 * s + y2 * s ^ 2 / 2 + y3 * s ^ 3 / 6) hs - (y0 + y1 * hs + y2 * hs ^ 2 / 2 + y3 * hs ^ 3 / 6) = (1 - g) ^ 2 * hs ^ 3 * y3 / (6 * (2 - g)) := by
  subst ecg ebg eag
  have hder : HasDerivAt (fun s ↦ y0 + y1 * s + y2 * s ^ 2 / 2 + y3 * s ^ 3 / 6) _ hs :=
    ((((hasDerivAt_id' _).const_mul y1).const_add y0).fun_add ((((hasDerivAt_id' _).fun_pow 2).const_mul y2).div_const 2)).fun_add ((((hasDerivAt_id' _).fun_pow 3).const_mul y3).div_const 6)
  rw [hder.deriv]
  field_simp
  ring

/-- The trapezoidal defect coefficient g³/12, weighted by ag, plus the backward-difference defect coefficient (1−g)²/(6(2−g)) equals Cg = (3g² − 4g + 2)/(12(2−g)). -/
theorem error_constant_from_weighted_defects (g Cg ag : ℝ) (hg : 0 < g) (hne : 12 * (2 - g) ≠ 0) (hne1 : g * (2 - g) ≠ 0)
    (hne2 : 6 * (2 - g) ≠ 0) (eCg : Cg = (3 * g ^ 2 - 4 * g + 2) / (12 * (2 - g)))
    (eag : ag = 1 / (g * (2 - g))) :
    ag * g ^ 3 / 12 + (1 - g) ^ 2 / (6 * (2 - g)) = Cg := by
  subst eag eCg
  field_simp
  ring

/-- The error constant Cg = (3g² − 4g + 2)/(12(2−g)) is the sum of g²/(12(2−g)) and (1−g)²/(6(2−g)). -/
theorem error_constant_as_sum_of_two_terms (g Cg : ℝ) (hg : 0 < g) (hne : 12 * (2 - g) ≠ 0) (hne1 : 6 * (2 - g) ≠ 0)
    (eCg : Cg = (3 * g ^ 2 - 4 * g + 2) / (12 * (2 - g))) :
    g ^ 2 / (12 * (2 - g)) + (1 - g) ^ 2 / (6 * (2 - g)) = Cg := by
  subst eCg
  field_simp
  ring

/-- For the test equation, the amplification factor U1/U0 of the two stages combined has derivative 1 with respect to z at z = 0. -/
theorem amplification_factor_slope_at_zero_is_one (g : ℝ) (hg : 0 < g) (hne : 1 - (1 - g) / (2 - g) * 0 ≠ 0) (hne1 : g * (2 - g) ≠ 0)
    (hne2 : 1 - g * 0 / 2 ≠ 0) (hne3 : 2 - g ≠ 0) :
    deriv (fun z ↦ (1 / (g * (2 - g)) * ((1 + g * z / 2) / (1 - g * z / 2)) - (1 - g) ^ 2 / (g * (2 - g))) / (1 - (1 - g) / (2 - g) * z)) 0 = 1 := by
  have hder : HasDerivAt (fun z ↦ (1 / (g * (2 - g)) * ((1 + g * z / 2) / (1 - g * z / 2)) - (1 - g) ^ 2 / (g * (2 - g))) / (1 - (1 - g) / (2 - g) * z)) _ 0 :=
    (((((((hasDerivAt_id' _).const_mul g).div_const 2).const_add 1).fun_div ((((hasDerivAt_id' _).const_mul g).div_const 2).const_sub 1) (by positivity)).const_mul (1 / (g * (2 - g)))).sub_const ((1 - g) ^ 2 / (g * (2 - g)))).fun_div (((hasDerivAt_id' _).const_mul ((1 - g) / (2 - g))).const_sub 1) (by positivity)
  rw [hder.deriv]
  grind

/-- The polynomial (1−g)(1 − gz/2)² − (1 − g²z²/4) + g(1 + (1−g)z) equals (2−g)g²z²/4. For the test equation with g = 2 − √2, it is the numerator of the three-point combination hs·[f₀/g − f_g/(g(1−g)) + f₁/(1−g)] over the denominator g(1−g)(1 − gz/2)², apart from a factor z·U0. -/
theorem three_point_numerator_is_quadratic_monomial (g z : ℝ) (hg : 0 < g) :
    (1 - g) * (1 - g * z / 2) ^ 2 - (1 - g ^ 2 * z ^ 2 / 4) + g * (1 + (1 - g) * z) = (2 - g) * g ^ 2 * z ^ 2 / 4 := by
  ring

end TrBdfStageWeightsDefectsAnd
